import Mathlib

/-!
# Path error of an electron probe with spherical aberration and defocus

A scanning electron column focuses a beam from a monochromatic point source through a circular aperture of small half-angle. The only aberrations are spherical aberration and defocus. The path error of a ray at angle θ to the axis is taken to be

W(θ) = Cₛθ⁴/4 − Δθ²/2,

where Cₛ is the spherical aberration coefficient and Δ is the defocus, with Δ > 0 meaning underfocus. The variation of W across the aperture determines how wide the aperture can be for a given tolerance, such as a quarter wavelength.

In the theorems, Cc is the spherical aberration coefficient Cₛ, Df is the underfocus Δ, aa is the aperture half-angle a, and th is the ray angle θ. Cc, Df and aa are assumed positive, and W is always written out in full.
-/

open Real

namespace PathErrorOfAnElectronProbe

/-- The derivative of the path error W with respect to the ray angle θ vanishes at θ = √(Δ/Cₛ). -/
theorem path_error_stationary_angle (Cc Df : ℝ) (hCc : 0 < Cc) (hDf : 0 < Df) :
    deriv (fun th ↦ Cc * th ^ 4 / 4 - Df * th ^ 2 / 2) (√(Df / Cc)) = 0 := by
  have hder : HasDerivAt (fun th ↦ Cc * th ^ 4 / 4 - Df * th ^ 2 / 2) _ (√(Df / Cc)) :=
    ((((hasDerivAt_id' _).fun_pow 4).const_mul Cc).div_const 4).fun_sub ((((hasDerivAt_id' _).fun_pow 2).const_mul Df).div_const 2)
  rw [hder.deriv]
  grind

/-- For any underfocus Δ > 0, the path errors on the axis, at the aperture edge and at the angle a/√2 satisfy W(0) + W(a) − 2W(a/√2) = Cₛa⁴/8. -/
theorem path_error_combination_independent_of_defocus (Cc Df aa : ℝ) (hCc : 0 < Cc) (hDf : 0 < Df) (haa : 0 < aa) :
    Cc * 0 ^ 4 / 4 - Df * 0 ^ 2 / 2 + (Cc * aa ^ 4 / 4 - Df * aa ^ 2 / 2) - 2 * (Cc * (aa / √2) ^ 4 / 4 - Df * (aa / √2) ^ 2 / 2) = Cc * aa ^ 4 / 8 := by
  grind

/-- At the underfocus Δ = Cₛa²/2, the path error at a ray angle θ > 0 is W(θ) = (Cₛa⁴/16)(t² − 1), where t = 2θ²/a² − 1. -/
theorem refocused_path_error_completed_square (Cc aa th : ℝ) (hCc : 0 < Cc) (haa : 0 < aa) (hth : 0 < th) :
    Cc * th ^ 4 / 4 - Cc * aa ^ 2 / 2 * th ^ 2 / 2 = Cc * aa ^ 4 / 16 * ((2 * th ^ 2 / aa ^ 2 - 1) ^ 2 - 1) := by
  field_simp
  ring

end PathErrorOfAnElectronProbe
